import Mathlib

/-!
# Discharge current shared by a suppressor and a chip clamp

A positive discharge current i0 enters a connector node. A suppressor leads from there to ground, and a series resistor rs leads to a chip pin with its own clamp to ground. Above its threshold voltage vt, the suppressor has the voltage vt plus rt times its current. Above its threshold voltage vc, the chip clamp has the voltage vc plus rc times its current. Inductance and capacitance are neglected. With both clamps conducting, the chip current is (vt − vc + rt·i0)/(rt + rs + rc). For sizing the resistor, i0 is the peak discharge current, ia is the safe chip current, and rstar = (vt − vc + rt·i0)/ia − rt − rc is the value of the series resistance under study.
-/

open Real

namespace DischargeCurrentSharedByASuppressor

/-- The derivative of the two-clamp chip current with respect to the total discharge current is rt/(rt + rs + rc). -/
theorem deriv_chip_current_wrt_total_current (vt vc rt rs rc i0 : ℝ) (hvt : 0 < vt) (hvc : 0 < vc) (hrt : 0 < rt) (hrs : 0 < rs)
    (hrc : 0 < rc) (hi0 : 0 < i0) :
    deriv (fun i0 ↦ (vt - vc + rt * i0) / (rt + rs + rc)) i0 = rt / (rt + rs + rc) := by
  have hder : HasDerivAt (fun i0 ↦ (vt - vc + rt * i0) / (rt + rs + rc)) _ i0 :=
    (((hasDerivAt_id' _).const_mul rt).const_add (vt - vc)).div_const (rt + rs + rc)
  rw [hder.deriv]
  ring

/-- With the series resistance rstar, the two-clamp formula gives a chip current equal to the safe current ia, provided that the sum of the resistances is not zero. -/
theorem chip_current_at_rstar_eq_safe_current (vt vc rt rc i0 ia rstar : ℝ) (hvt : 0 < vt) (hvc : 0 < vc) (hrt : 0 < rt) (hrc : 0 < rc)
    (hi0 : 0 < i0) (hia : 0 < ia) (hne : rt + rstar + rc ≠ 0)
    (erstar : rstar = (vt - vc + rt * i0) / ia - rt - rc) :
    (vt - vc + rt * i0) / (rt + rstar + rc) = ia := by
  subst erstar
  grind

/-- With the series resistance rstar, the resistance of the chip path, rstar + rc, minus the threshold difference divided by the total current, (vt − vc)/i0, equals (vt − vc + rt·i0)·(i0 − ia)/(i0·ia). -/
theorem suppressor_conduction_margin_at_rstar (vt vc rt rc i0 ia rstar : ℝ) (hvt : 0 < vt) (hvc : 0 < vc) (hrt : 0 < rt) (hrc : 0 < rc)
    (hi0 : 0 < i0) (hia : 0 < ia) (erstar : rstar = (vt - vc + rt * i0) / ia - rt - rc) :
    rstar + rc - (vt - vc) / i0 = (vt - vc + rt * i0) * (i0 - ia) / (i0 * ia) := by
  subst erstar
  field_simp
  ring

end DischargeCurrentSharedByASuppressor
